import Mathlib

/-!
# Morse analysis of the O–H stretch in rutile TiO₂: isotope pair and overtone strength

A hydrogen atom bound to a lattice oxygen of rutile TiO₂ vibrates along the bond in a Morse potential, decoupled from all other modes. Deuterium sees the same potential. The O–H levels are Eₙ = ħu(n+½) − ħw(n+½)², so u is the harmonic angular frequency of O–H and w its anharmonic constant, also an angular frequency. r is the square root of the reduced-mass ratio μ_H/μ_D. The fundamentals (0→1) are ω_H = u − 2w for O–H and ω_D = ru − 2r²w for O–D.

x = w/u is the dimensionless anharmonicity. S is the frequency-integrated absorption of the overtone 0→2 divided by that of the fundamental, for a dipole linear in the bond extension, all bonds starting in n = 0, and equal refractive index and local-field factor at both frequencies. The Morse wavefunctions give S = (1/x − 5)/(1/x − 3)².
-/

open Real

namespace MorseAnalysisOfTheOH

/-- With the Morse expressions for the two fundamentals inserted, (ω_D − r²ω_H)/(r(1 − r)) equals the harmonic frequency u of O–H. -/
theorem harmonic_frequency_from_isotope_fundamentals (r u w : ℝ) (hr : 0 < r) (hu : 0 < u) (hw : 0 < w) (hne : r * (1 - r) ≠ 0) :
    (r * u - 2 * r ^ 2 * w - r ^ 2 * (u - 2 * w)) / (r * (1 - r)) = u := by
  grind

/-- With the same expressions inserted, (ω_D − rω_H)/(2r(1 − r)) equals the anharmonic constant w of O–H. -/
theorem anharmonic_constant_from_isotope_fundamentals (r u w : ℝ) (hr : 0 < r) (hu : 0 < u) (hw : 0 < w) (hne : 2 * r * (1 - r) ≠ 0) :
    (r * u - 2 * r ^ 2 * w - r * (u - 2 * w)) / (2 * r * (1 - r)) = w := by
  grind

/-- The overtone-to-fundamental ratio S = (1/x − 5)/(1/x − 3)² can be written as x(1 − 5x)/(1 − 3x)². -/
theorem overtone_ratio_in_terms_of_anharmonicity (x : ℝ) (hx : 0 < x) (hne : (1 / x - 3) ^ 2 ≠ 0) (hne1 : (1 - 3 * x) ^ 2 ≠ 0) :
    (1 / x - 5) / (1 / x - 3) ^ 2 = x * (1 - 5 * x) / (1 - 3 * x) ^ 2 := by
  field_simp

/-- For S/x = (1 − 5x)/(1 − 3x)², the relative deviation of the overtone-to-fundamental ratio from the anharmonicity, S/x − 1, equals x(1 − 9x)/(1 − 3x)². -/
theorem relative_deviation_of_overtone_ratio_from_anharmonicity (x : ℝ) (hx : 0 < x) (hne : (1 - 3 * x) ^ 2 ≠ 0) :
    (1 - 5 * x) / (1 - 3 * x) ^ 2 - 1 = x * (1 - 9 * x) / (1 - 3 * x) ^ 2 := by
  grind

end MorseAnalysisOfTheOH
